import Mathlib

/-!
# Dirac Kronig-Penney lattice: shift of the site strength by π and the logarithmic derivative of E/p

A single Dirac particle of mass m moves in an infinite one-dimensional lattice of period L, with ħ = c = 1. Each δ site is the zero-width limit, taken after solving the equation, of a potential-energy profile (vector type) with dimensionless area g, the site strength. Between sites the momentum is p, and Ep = √(p² + m²) is the energy including the rest energy. An energy is allowed when a nonzero bounded solution exists. The Bloch wave number k then obeys cos(kL) = DelV, where

DelV = cos g cos(pL) + (Ep/p) sin g sin(pL)

is half the trace of the transfer matrix of one cell. This expression is taken as given. The ratio Ep/p also enters the equations for the gap edges. The theorems take m, p, L and g to be positive.
-/

open Real

namespace DiracKronigPenneyLatticeShiftOf

/-- Replacing the site strength g by g + π, at fixed m, p and L, turns the right side DelV of the vector lattice's dispersion relation into −DelV. -/
theorem vector_half_trace_changes_sign_under_strength_shift_by_pi (m p L g Ep DelV : ℝ) (hm : 0 < m) (hp : 0 < p) (hL : 0 < L) (hg : 0 < g)
    (eEp : Ep = √(p ^ 2 + m ^ 2))
    (eDelV : DelV = cos g * cos (p * L) + Ep / p * sin g * sin (p * L)) :
    cos (g + π) * cos (p * L) + √(p ^ 2 + m ^ 2) / p * sin (g + π) * sin (p * L) = -DelV := by
  subst eDelV eEp
  simp
  ring

/-- At fixed mass m, the derivative of log(Ep/p) with respect to the momentum p, where Ep = √(p² + m²), equals −m²/(p Ep²). -/
theorem log_derivative_of_energy_over_momentum (m p Ep : ℝ) (hm : 0 < m) (hp : 0 < p) (eEp : Ep = √(p ^ 2 + m ^ 2)) :
    deriv (fun p ↦ log (√(p ^ 2 + m ^ 2) / p)) p = (-m ^ 2) / (p * Ep ^ 2) := by
  subst eEp
  have hder : HasDerivAt (fun p ↦ log (√(p ^ 2 + m ^ 2) / p)) _ p :=
    (((((hasDerivAt_id' _).fun_pow 2).add_const (m ^ 2)).sqrt (by positivity)).fun_div (hasDerivAt_id' _) (by positivity)).log (by positivity)
  rw [hder.deriv]
  field_simp
  rw [Real.sq_sqrt (by positivity)]
  ring

end DiracKronigPenneyLatticeShiftOf
